import Mathlib

/-!
# Decay time of the voltage difference between two bit lines during precharge

Two bit lines of a memory column are precharged and equalised. Each line is a single node with capacitance k to ground, and there is no capacitance between the lines. A constant resistance a joins each line to the supply, and a constant resistance b joins the two lines. Write drivers and cells carry no current. Under these premises the voltage difference between the lines decays exponentially with the time constant τ = k/(1/a + 2/b).

The ratio of the resistances is r = b/a. In units of a·k, the time constant τ is r/(r + 2). Its leading form for a strong equaliser (r → 0) is b·k/2, or r/2 in these units. Its leading form for a weak equaliser (r → ∞) is a·k, or 1 in these units.
-/

open Real

namespace DecayTimeOfTheVoltageDifference

/-- The logarithmic sensitivity of the time constant τ to the precharge resistance a, at fixed b and k, is b/(b + 2a). -/
theorem log_sensitivity_of_decay_time_to_precharge_resistance (a b k : ℝ) (ha : 0 < a) (hb : 0 < b) (hk : 0 < k) :
    a * deriv (fun a ↦ log (k / (1 / a + 2 / b))) a = b / (b + 2 * a) := by
  have hder : HasDerivAt (fun a ↦ log (k / (1 / a + 2 / b))) _ a :=
    ((hasDerivAt_const _ k).fun_div (((hasDerivAt_const _ 1).fun_div (hasDerivAt_id' _) (by positivity)).add_const (2 / b)) (by positivity)).log (by positivity)
  rw [hder.deriv]
  field_simp
  ring

/-- The logarithmic sensitivity of the time constant τ to the equaliser resistance b, at fixed a and k, is 2a/(b + 2a). -/
theorem log_sensitivity_of_decay_time_to_equaliser_resistance (a b k : ℝ) (ha : 0 < a) (hb : 0 < b) (hk : 0 < k) :
    b * deriv (fun b ↦ log (k / (1 / a + 2 / b))) b = 2 * a / (b + 2 * a) := by
  have hder : HasDerivAt (fun b ↦ log (k / (1 / a + 2 / b))) _ b :=
    ((hasDerivAt_const _ k).fun_div (((hasDerivAt_const _ 2).fun_div (hasDerivAt_id' _) (by positivity)).const_add (1 / a)) (by positivity)).log (by positivity)
  rw [hder.deriv]
  field_simp
  ring

/-- The strong-equaliser form b·k/2 exceeds the time constant τ by the relative amount r/2. -/
theorem relative_excess_of_strong_equaliser_form (r : ℝ) (hr : 0 < r) :
    r / 2 / (r / (r + 2)) - 1 = r / 2 := by
  field_simp
  ring

/-- The weak-equaliser form a·k exceeds the time constant τ by the relative amount 2/r. -/
theorem relative_excess_of_weak_equaliser_form (r : ℝ) (hr : 0 < r) :
    1 / (r / (r + 2)) - 1 = 2 / r := by
  field_simp
  ring

end DecayTimeOfTheVoltageDifference
